import Mathlib

/-!
# Electron distribution in a metal film with diffuse surfaces

A metal film with fully diffuse surfaces carries a current in a weak, steady, uniform electric field parallel to the film. The carriers are degenerate free electrons with a single relaxation time. The field shifts their distribution away from the Fermi function, and G denotes this shift divided by its value in the bulk metal. For electrons at the Fermi speed, the linearized Boltzmann equation becomes ±u·l·dG/dz + G = 1, with the plus sign for motion towards larger z and the minus sign for motion towards smaller z. Here z is the distance from the surface at z = 0, D is the film thickness, l is the bulk mean free path (Fermi speed times relaxation time), and u is the magnitude of the velocity component across the film divided by the Fermi speed.
-/

open Real

namespace ElectronDistributionInAMetalFilm

/-- For electrons moving towards larger z, G = 1 − exp(−z/(l·u)) satisfies the linearized Boltzmann equation u·l·dG/dz + G = 1. -/
theorem boltzmann_solution_moving_toward_larger_z (u z l : ℝ) (hu : 0 < u) (hz : 0 < z) (hl : 0 < l) :
    u * l * deriv (fun z ↦ 1 - exp ((-z) / (l * u))) z + 1 - exp ((-z) / (l * u)) = 1 := by
  have hder : HasDerivAt (fun z ↦ 1 - exp ((-z) / (l * u))) _ z :=
    ((hasDerivAt_id' _).fun_neg.div_const (l * u)).exp.const_sub 1
  rw [hder.deriv]
  field_simp
  ring

/-- For electrons moving towards smaller z, G = 1 − exp(−(D − z)/(l·u)) satisfies the linearized Boltzmann equation −u·l·dG/dz + G = 1. -/
theorem boltzmann_solution_moving_toward_smaller_z (u z l D : ℝ) (hu : 0 < u) (hz : 0 < z) (hl : 0 < l) (hD : 0 < D) :
    (-u) * l * deriv (fun z ↦ 1 - exp ((-(D - z)) / (l * u))) z + 1 - exp ((-(D - z)) / (l * u)) = 1 := by
  have hder : HasDerivAt (fun z ↦ 1 - exp ((-(D - z)) / (l * u))) _ z :=
    (((hasDerivAt_id' _).const_sub D).fun_neg.div_const (l * u)).exp.const_sub 1
  rw [hder.deriv]
  field_simp
  ring

end ElectronDistributionInAMetalFilm
